import Mathlib

/-!
# Mean burst time in anomalous telegraph noise and the error of a wrong neutral dwell

An oxide defect in a silicon transistor has a charged state 2, a metastable neutral state 1′ and a neutral state 1. Jumps are memoryless, with constant positive rates a (2 → 1′), b (1′ → 2) and c (1′ → 1). A burst starts on entry into 2 and ends at the first jump 1′ → 1. A pulse is one stay in 2, of mean length 1/a, and is followed by a neutral dwell in 1′ of mean length 1/(b + c). This is also the mean gap between pulses within a burst.

The theorems take these expressions as given: Nb = 1 + b/c is the mean number of pulses per burst, and Tb = Nb(1/a + 1/(b + c)) is the mean burst time. Tw = Nb(1/a + 1/b) is the wrong burst time obtained by taking 1/b as the mean neutral dwell.
-/

open Real

namespace MeanBurstTimeInAnomalousTelegraph

/-- With the wrong dwell 1/b, the number of exits per burst, computed as the exit rate c times the neutral time Nb/b, comes out as 1 + c/b. -/
theorem exit_count_with_wrong_dwell (b c Nb : ℝ) (hb : 0 < b) (hc : 0 < c) (eNb : Nb = 1 + b / c) :
    c * Nb / b = 1 + c / b := by
  subst eNb
  field_simp
  ring

/-- The mean burst time Tb is the sum of the charged time Nb/a and the neutral time 1/c. -/
theorem burst_time_eq_charged_time_add_neutral_time (a b c Nb Tb : ℝ) (ha : 0 < a) (hb : 0 < b) (hc : 0 < c) (eNb : Nb = 1 + b / c)
    (eTb : Tb = Nb * (1 / a + 1 / (b + c))) :
    Tb = Nb / a + 1 / c := by
  subst eTb eNb
  field_simp
  ring

/-- The wrong burst time Tw exceeds the mean burst time Tb by exactly 1/b, whatever the rates a and c. -/
theorem wrong_burst_time_excess_eq_inverse_return_rate (a b c Nb Tb Tw : ℝ) (ha : 0 < a) (hb : 0 < b) (hc : 0 < c) (eNb : Nb = 1 + b / c)
    (eTb : Tb = Nb * (1 / a + 1 / (b + c))) (eTw : Tw = Nb * (1 / a + 1 / b)) :
    Tw - Tb = 1 / b := by
  subst eTw eTb eNb
  field_simp
  ring

/-- When the exit rate c equals the return rate b, the relative error (Tw − Tb)/Tb of the wrong burst time is a/(a + 2b). -/
theorem burst_time_relative_error_at_equal_rates (a b : ℝ) (ha : 0 < a) (hb : 0 < b) :
    ((1 + b / b) * (1 / a + 1 / b) - (1 + b / b) * (1 / a + 1 / (b + b))) / ((1 + b / b) * (1 / a + 1 / (b + b))) = a / (a + 2 * b) := by
  field_simp
  ring

/-- The inverse mean gap b + c, divided by the mean pulse number Nb, equals the exit rate c. -/
theorem exit_rate_from_pulse_number_and_gap (b c Nb : ℝ) (hb : 0 < b) (hc : 0 < c) (eNb : Nb = 1 + b / c) :
    (b + c) / Nb = c := by
  subst eNb
  field_simp
  ring

/-- The inverse mean gap b + c, multiplied by (Nb − 1)/Nb, equals the return rate b. -/
theorem return_rate_from_pulse_number_and_gap (b c Nb : ℝ) (hb : 0 < b) (hc : 0 < c) (eNb : Nb = 1 + b / c) :
    (Nb - 1) * (b + c) / Nb = b := by
  subst eNb
  field_simp
  ring

end MeanBurstTimeInAnomalousTelegraph
